# A gapped aufbau projector commutes with every matrix that commutes with the Fock matrix

In its simplest form, an SCF iteration diagonalises the Fock matrix, fills the lowest orbitals and builds the next density matrix from them. Within a degenerate level the diagonaliser may return any basis, and these orbitals need not have a definite symmetry. For integer occupations and a gap at the filling level, the new density still has the symmetry of the Fock matrix. This follows from a short matrix argument.

The Fock matrix $F$ and the projector $P$ onto the occupied orbitals are complex matrices in a finite orthonormal basis, whose labels form the type `n`. An atomic-orbital basis with overlap has to be orthogonalised first.

```lean
import Mathlib

open Matrix
open scoped ComplexOrder

namespace GappedAufbau

variable {n : Type*} [Fintype n] [DecidableEq n]
```

## Filling below a level in the gap

Let $\mu$ be a real energy. The aufbau condition is

$$P^2=P,\qquad FP=PF,\qquad (1-2P)(F-\mu)>0 .$$

For Hermitian $F$ and $P$, a common eigenbasis with orbital energies $\varepsilon_i$ and occupations $n_i\in\{0,1\}$ turns the last condition into $(1-2n_i)(\varepsilon_i-\mu)>0$. Occupied levels lie strictly below $\mu$ and empty ones strictly above.

With a single orbital, $P$ is 1 if $\varepsilon<\mu$ and 0 if $\varepsilon>\mu$; at $\varepsilon=\mu$ no $P$ qualifies.

In the structure below, `PosDef` includes Hermiticity of the product, but neither $F$ nor $P$ is assumed Hermitian separately.

```lean
/-- `P` is a gapped aufbau projector of the Fock matrix `F` at level `μ`: it is idempotent,
commutes with `F`, and `(1 - 2P)(F - μ)` is positive definite. -/
structure IsGappedAufbau (F P : Matrix n n ℂ) (μ : ℝ) : Prop where
  idem : P * P = P
  comm : F * P = P * F
  gap : ((1 - 2 * P) * (F - (μ : ℂ) • (1 : Matrix n n ℂ))).PosDef
```

## A Sylvester equation with only the zero solution

Let $A$ be positive definite and let $Z$ have columns $z_j$. Then

$$\operatorname{tr}(Z^\dagger AZ)=\sum_j z_j^\dagger A z_j .$$

Every term is non-negative, and a term vanishes only if $z_j=0$. A zero trace therefore forces $Z=0$. In Lean the column $z_j$ is `Zᵀ j`, and the statement concerns the real part of the trace.

```lean
omit [DecidableEq n] in
/-- For positive definite `A`, the trace of `Z† A Z` has non-negative real part, and this real
part vanishes only if `Z = 0`. -/
theorem trace_conj_posDef {A : Matrix n n ℂ} (hA : A.PosDef) (Z : Matrix n n ℂ) :
    0 ≤ (Zᴴ * A * Z).trace.re ∧ ((Zᴴ * A * Z).trace.re = 0 → Z = 0) := by
  have hn : ∀ j, 0 ≤ (star (Zᵀ j) ⬝ᵥ A *ᵥ Zᵀ j).re := fun j =>
    (Complex.le_def.1 (hA.posSemidef.dotProduct_mulVec_nonneg (Zᵀ j))).1
  -- the trace is the sum of the expectation values of `A` in the columns of `Z`
  have ht : (Zᴴ * A * Z).trace.re = ∑ j, (star (Zᵀ j) ⬝ᵥ A *ᵥ Zᵀ j).re := by
    rw [Matrix.mul_assoc, ← Complex.re_sum]
    rfl
  refine ⟨by rw [ht]; exact Finset.sum_nonneg fun j _ => hn j, fun h0 => ?_⟩
  rw [ht, Finset.sum_eq_zero_iff_of_nonneg (fun j _ => hn j)] at h0
  ext i j
  by_contra hij
  have hz : Zᵀ j ≠ 0 := fun h => hij (congrFun h i)
  have hpos := (Complex.lt_def.1 (hA.dotProduct_mulVec_pos hz)).1
  exact hpos.ne' (h0 j (Finset.mem_univ j))
```

Now suppose $AZ+ZB=0$ with $A$ and $B$ both positive definite. Multiplying by $Z^\dagger$ from the left, taking the trace and using its cyclicity gives

$$\operatorname{tr}(Z^\dagger AZ)+\operatorname{tr}(ZBZ^\dagger)=0 .$$

The second trace has the form of the first, with $Z^\dagger$ in place of $Z$. Two non-negative numbers add up to zero, so both vanish and $Z=0$. The final `linarith` makes this comparison.

```lean
omit [DecidableEq n] in
/-- The homogeneous Sylvester equation `A Z + Z B = 0` with positive definite `A` and `B` has
only the solution `Z = 0`. -/
theorem sylvester_eq_zero {A B Z : Matrix n n ℂ} (hA : A.PosDef) (hB : B.PosDef)
    (h : A * Z + Z * B = 0) : Z = 0 := by
  have h1 := trace_conj_posDef hA Z
  have h2 := trace_conj_posDef hB Zᴴ
  rw [conjTranspose_conjTranspose] at h2
  -- multiply by `Z†` and take the trace: two non-negative numbers add up to zero
  have hs : (Zᴴ * A * Z).trace + (Z * B * Zᴴ).trace = 0 := by
    rw [Matrix.trace_mul_comm (Z * B) Zᴴ, ← Matrix.trace_add, Matrix.mul_assoc,
      ← Matrix.mul_add, h, Matrix.mul_zero, Matrix.trace_zero]
  have hr := congrArg Complex.re hs
  simp only [Complex.add_re, Complex.zero_re] at hr
  exact h1.2 (by linarith [h1.1, h2.1])
```

## From Fock matrices to projectors

Write $S=1-2P$ and $G=F-\mu$. Since $P$ commutes with $F$, it commutes with $G$, and

$$SG=G-2PG=G-2GP=GS .$$

The lemma allows any complex shift $c$ in place of $\mu$.

```lean
/-- If `P` commutes with `F`, then `1 - 2P` commutes with the shifted matrix `F - c` for every
complex number `c`. -/
theorem reflection_comm {F P : Matrix n n ℂ} (h : F * P = P * F) (c : ℂ) :
    (1 - 2 * P) * (F - c • (1 : Matrix n n ℂ)) =
      (F - c • (1 : Matrix n n ℂ)) * (1 - 2 * P) := by
  have hPG : P * (F - c • (1 : Matrix n n ℂ)) = (F - c • (1 : Matrix n n ℂ)) * P := by
    rw [mul_sub, sub_mul, h, mul_smul_comm, smul_mul_assoc, mul_one, one_mul]
  generalize F - c • (1 : Matrix n n ℂ) = G at hPG ⊢
  calc (1 - 2 * P) * G = G - 2 * (P * G) := by noncomm_ring
    _ = G - 2 * (G * P) := by rw [hPG]
    _ = G * (1 - 2 * P) := by noncomm_ring
```

Take a second pair $F',P'$ that satisfies the aufbau condition at the same $\mu$, with $S'=1-2P'$ and $G'=F'-\mu$. Let $X$ satisfy $XF=F'X$, so that $XG=G'X$. Idempotency gives $S^2=1-4P+4P^2=1$, and likewise $S'^2=1$. For the defect $Z=XS-S'X$,

$$S'G'Z+ZSG=S'G'XS-S'G'S'X+XS^2G-S'XSG .$$

The first term equals $S'XGS=S'XSG$ and cancels the last. The second is $-S'^2G'X=-G'X$, and the third is $XG$. What remains is $XG-G'X=0$.

Since $S'G'$ and $SG$ are positive definite, the Sylvester lemma gives $Z=0$. But $Z=2(P'X-XP)$, hence $XP=P'X$. The `calc` block follows this cancellation, after `generalize` has replaced the four matrices by plain symbols.

```lean
/-- A matrix that intertwines two Fock matrices also intertwines their gapped aufbau projectors
at a common level `μ`. -/
theorem IsGappedAufbau.intertwine {F F' P P' X : Matrix n n ℂ} {μ : ℝ}
    (h : IsGappedAufbau F P μ) (h' : IsGappedAufbau F' P' μ) (hX : X * F = F' * X) :
    X * P = P' * X := by
  have hsq : ∀ Q : Matrix n n ℂ, Q * Q = Q → (1 - 2 * Q) * (1 - 2 * Q) = 1 := by
    intro Q hQ
    calc (1 - 2 * Q) * (1 - 2 * Q) = 1 - 4 * Q + 4 * (Q * Q) := by noncomm_ring
      _ = 1 := by rw [hQ]; noncomm_ring
  have hXG : X * (F - (μ : ℂ) • (1 : Matrix n n ℂ)) =
      (F' - (μ : ℂ) • (1 : Matrix n n ℂ)) * X := by
    rw [mul_sub, sub_mul, hX, mul_smul_comm, smul_mul_assoc, mul_one, one_mul]
  -- the defect `X S - S' X` of the reflections solves a homogeneous Sylvester equation
  have hz : X * (1 - 2 * P) - (1 - 2 * P') * X = 0 := by
    apply sylvester_eq_zero h'.gap h.gap
    have hS := hsq P h.idem
    have hS' := hsq P' h'.idem
    have hG := reflection_comm h.comm (μ : ℂ)
    have hG' := reflection_comm h'.comm (μ : ℂ)
    generalize F - (μ : ℂ) • (1 : Matrix n n ℂ) = G at hXG hG ⊢
    generalize F' - (μ : ℂ) • (1 : Matrix n n ℂ) = G' at hXG hG' ⊢
    generalize 1 - 2 * P = S at hS hG ⊢
    generalize 1 - 2 * P' = S' at hS' hG' ⊢
    calc S' * G' * (X * S - S' * X) + (X * S - S' * X) * (S * G)
        = S' * (G' * X) * S - S' * (G' * S') * X + X * (S * S) * G - S' * X * (S * G) := by
          noncomm_ring
      _ = S' * (X * G) * S - S' * (S' * G') * X + X * 1 * G - S' * X * (G * S) := by
          rw [← hXG, ← hG', hS, hG]
      _ = X * G - (S' * S') * (G' * X) := by noncomm_ring
      _ = 0 := by rw [hS', ← hXG, one_mul, sub_self]
  have h2 : (2 : ℂ) • (P' * X - X * P) = 0 := by
    refine Eq.trans ?_ hz
    rw [two_smul]
    noncomm_ring
  have h3 := inv_smul_smul₀ (two_ne_zero : (2 : ℂ) ≠ 0) (P' * X - X * P)
  rw [h2, smul_zero] at h3
  exact (sub_eq_zero.1 h3.symm).symm
```

Setting $F'=F$ and $P'=P$ gives the statement about symmetry: $XF=FX$ implies $XP=PX$. The matrix $X$ need not be unitary or Hermitian.

```lean
/-- Every matrix that commutes with the Fock matrix commutes with its gapped aufbau projector. -/
theorem IsGappedAufbau.commutant {F P X : Matrix n n ℂ} {μ : ℝ}
    (h : IsGappedAufbau F P μ) (hX : X * F = F * X) : X * P = P * X :=
  h.intertwine h hX
```

Setting $F'=F$ and $X=1$ instead gives $P=P'$. The density does not depend on how the orbitals within a degenerate level were chosen.

```lean
/-- A Fock matrix has at most one gapped aufbau projector at a given level `μ`. -/
theorem IsGappedAufbau.unique {F P P' : Matrix n n ℂ} {μ : ℝ}
    (h : IsGappedAufbau F P μ) (h' : IsGappedAufbau F P' μ) : P = P' := by
  have h1 := h.intertwine h' (X := 1) (by rw [one_mul, mul_one])
  rwa [one_mul, mul_one] at h1
```

If $F$ is Hermitian, then $P^\dagger$ is also idempotent and commutes with $F$. Moreover,

$$(1-2P^\dagger)(F-\mu)=(F-\mu)(1-2P^\dagger)=\big[(1-2P)(F-\mu)\big]^\dagger=(1-2P)(F-\mu)>0 .$$

So $P^\dagger$ satisfies the aufbau condition too, and uniqueness gives $P^\dagger=P$.

```lean
/-- The gapped aufbau projector of a Hermitian Fock matrix is Hermitian. -/
theorem IsGappedAufbau.isHermitian {F P : Matrix n n ℂ} {μ : ℝ}
    (h : IsGappedAufbau F P μ) (hF : F.IsHermitian) : P.IsHermitian := by
  have hc : F * Pᴴ = Pᴴ * F := by
    have h1 := congrArg Matrix.conjTranspose h.comm
    rw [conjTranspose_mul, conjTranspose_mul, hF.eq] at h1
    exact h1.symm
  have he : (F - (μ : ℂ) • (1 : Matrix n n ℂ)) * (1 - 2 * Pᴴ) =
      ((1 - 2 * P) * (F - (μ : ℂ) • (1 : Matrix n n ℂ)))ᴴ := by
    simp only [conjTranspose_mul, conjTranspose_sub, conjTranspose_one, conjTranspose_smul,
      conjTranspose_add, two_mul, hF.eq, Complex.star_def, Complex.conj_ofReal]
  -- `P†` is an aufbau projector of the same Fock matrix, so it equals `P`
  have h' : IsGappedAufbau F Pᴴ μ := by
    refine ⟨by rw [← conjTranspose_mul, h.idem], hc, ?_⟩
    rw [reflection_comm hc, he, h.gap.isHermitian.eq]
    exact h.gap
  exact h'.unique h
```

## One SCF step under a symmetry operation

Let `fock` be any map from a density $D$ to a Fock matrix, and let $U$ be unitary with

$$\mathtt{fock}(UDU^\dagger)=U\,\mathtt{fock}(D)\,U^\dagger .$$

This hypothesis stands for one- and two-electron integrals that are unchanged by the orbital transformation $U$; it is assumed, not derived from a Hamiltonian. With $F=\mathtt{fock}(D)$ and $F'=UFU^\dagger$ we have $UF=F'U$. Intertwining gives $UP=P'U$, and therefore $P'=UPU^\dagger$.

```lean
/-- If the Fock map respects a unitary `U` at the density `D`, then gapped aufbau steps from `D`
and from `U D U†` at the same level give densities related by `U`. -/
theorem scf_step_equivariant {fock : Matrix n n ℂ → Matrix n n ℂ} {U D P P' : Matrix n n ℂ}
    {μ : ℝ} (hU : U ∈ unitaryGroup n ℂ) (hfock : fock (U * D * Uᴴ) = U * fock D * Uᴴ)
    (h : IsGappedAufbau (fock D) P μ) (h' : IsGappedAufbau (fock (U * D * Uᴴ)) P' μ) :
    P' = U * P * Uᴴ := by
  have h1 : Uᴴ * U = 1 := mem_unitaryGroup_iff'.1 hU
  have h2 : U * Uᴴ = 1 := mem_unitaryGroup_iff.1 hU
  have key : U * P = P' * U := h.intertwine h' (by
    rw [hfock, Matrix.mul_assoc _ Uᴴ U, h1, mul_one])
  rw [key, Matrix.mul_assoc, h2, mul_one]
```

If the input density is invariant, $UDU^\dagger=D$, both steps start from the same Fock matrix, and $P'=P$ gives $UPU^\dagger=P$.

```lean
/-- If the density `D` is invariant under a unitary `U` that the Fock map respects at `D`, the
density produced by a gapped aufbau step is invariant under `U` as well. -/
theorem scf_step_preserves_symmetry {fock : Matrix n n ℂ → Matrix n n ℂ}
    {U D P : Matrix n n ℂ} {μ : ℝ} (hU : U ∈ unitaryGroup n ℂ)
    (hfock : fock (U * D * Uᴴ) = U * fock D * Uᴴ) (hD : U * D * Uᴴ = D)
    (h : IsGappedAufbau (fock D) P μ) : U * P * Uᴴ = P :=
  (scf_step_equivariant (P' := P) hU hfock h (by rw [hD]; exact h)).symm
```

In a program, $P=C_{\rm occ}C_{\rm occ}^\dagger$, where the columns of $C_{\rm occ}$ are the occupied eigenvectors, and $\mu$ can be any number strictly between the highest occupied and lowest empty level. The norm of $UPU^\dagger-P$ is then a cheap diagnostic: a value well above rounding error points to a Fock build that breaks the symmetry, an asymmetric input density, or a gap that is missing or so small that it amplifies rounding errors.

The theorem concerns a single step with a gap. It does not say that the iteration converges, or that the lowest SCF solution is symmetric.

## Full and partly filled degenerate levels

For energies $-1,-1,1$ with the first two orbitals filled and $\mu=0$, the product $(1-2P)F$ is the identity, so the condition holds. Degeneracy inside the occupied space does no harm.

```lean
/-- Three orbitals with energies `-1, -1, 1` and the first two filled form a gapped aufbau
configuration at level `0`. -/
theorem isGappedAufbau_witness :
    IsGappedAufbau !![-1, 0, 0; 0, -1, 0; 0, 0, 1] !![1, 0, 0; 0, 1, 0; 0, 0, 0] 0 := by
  refine ⟨?_, ?_, ?_⟩
  · ext i j
    fin_cases i <;> fin_cases j <;> simp [Matrix.mul_apply, Fin.sum_univ_succ]
  · ext i j
    fin_cases i <;> fin_cases j <;> simp [Matrix.mul_apply, Fin.sum_univ_succ]
  · convert (Matrix.PosDef.one : (1 : Matrix (Fin 3) (Fin 3) ℂ).PosDef) using 1
    have h1 : (1 : Matrix (Fin 3) (Fin 3) ℂ) = !![1, 0, 0; 0, 1, 0; 0, 0, 1] := by
      ext i j
      fin_cases i <;> fin_cases j <;> simp
    rw [two_mul, Complex.ofReal_zero, zero_smul, sub_zero, h1]
    ext i j
    fin_cases i <;> fin_cases j <;> simp [Matrix.mul_apply, Fin.sum_univ_succ]
```

For energies $-1,0,0$ with the first two orbitals filled, the degenerate level at $\mu=0$ is only half occupied. Now $(1-2P)F=\mathrm{diag}(1,0,0)$ is positive semidefinite but not positive definite. The exchange $X$ of the last two orbitals commutes with $F$, yet it moves the filled orbital onto the empty one, so $XP\neq PX$. Lean compares the entries in row 1, column 2, counted from zero: 0 in $XP$ and 1 in $PX$. This can happen in an open shell, when the Fock matrix leaves several orbitals degenerate and a single determinant fills only some of them.

```lean
/-- For orbital energies `-1, 0, 0` with the first two orbitals filled, `(1 - 2P)F` is positive
semidefinite, and the exchange of the last two orbitals commutes with `F` but not with `P`. -/
theorem degenerate_frontier_counterexample :
    let F : Matrix (Fin 3) (Fin 3) ℂ := !![-1, 0, 0; 0, 0, 0; 0, 0, 0]
    let P : Matrix (Fin 3) (Fin 3) ℂ := !![1, 0, 0; 0, 1, 0; 0, 0, 0]
    let X : Matrix (Fin 3) (Fin 3) ℂ := !![1, 0, 0; 0, 0, 1; 0, 1, 0]
    P * P = P ∧ F * P = P * F ∧ ((1 - 2 * P) * F).PosSemidef ∧
      X * F = F * X ∧ X * P ≠ P * X := by
  intro F P X
  refine ⟨?_, ?_, ?_, ?_, ?_⟩
  · ext i j
    fin_cases i <;> fin_cases j <;> simp [P, Matrix.mul_apply, Fin.sum_univ_succ]
  · ext i j
    fin_cases i <;> fin_cases j <;> simp [F, P, Matrix.mul_apply, Fin.sum_univ_succ]
  · -- the product is `F† F`
    have e : (1 - 2 * P) * F = Fᴴ * F := by
      rw [two_mul]
      ext i j
      fin_cases i <;> fin_cases j <;> simp [F, P, Matrix.mul_apply, Fin.sum_univ_succ]
    rw [e]
    exact posSemidef_conjTranspose_mul_self F
  · ext i j
    fin_cases i <;> fin_cases j <;> simp [F, X, Matrix.mul_apply, Fin.sum_univ_succ]
  · intro h
    have h12 := congrFun (congrFun h 1) 2
    simp [P, X, Matrix.mul_apply, Fin.sum_univ_succ] at h12

end GappedAufbau
```

```lean
#print axioms GappedAufbau.IsGappedAufbau.commutant
-- 'GappedAufbau.IsGappedAufbau.commutant' depends on axioms: [propext, Classical.choice, Quot.sound]
#print axioms GappedAufbau.IsGappedAufbau.isHermitian
-- 'GappedAufbau.IsGappedAufbau.isHermitian' depends on axioms: [propext, Classical.choice, Quot.sound]
#print axioms GappedAufbau.scf_step_preserves_symmetry
-- 'GappedAufbau.scf_step_preserves_symmetry' depends on axioms: [propext, Classical.choice, Quot.sound]
#print axioms GappedAufbau.degenerate_frontier_counterexample
-- 'GappedAufbau.degenerate_frontier_counterexample' depends on axioms: [propext, Classical.choice, Quot.sound]
```
